import Mathlib

/-!
# Eigenvectors and eigenvalues of a three-species reaction ring

Three species 1, 2, 3 in a closed system interconvert on a ring by first-order steps in both directions, with constant rate coefficients. An eigenvector of the transposed rate matrix has complex components u₁, u₂, u₃, which are the corners of a triangle in the complex plane. x1, x2, x3 are their real parts and y1, y2, y3 their imaginary parts.

In the illuminated ring, k is the thermal rate coefficient, equal for all six one-way steps, and w is the first-order coefficient that steady light adds to the step 1 → 2 alone. One eigenvalue of the rate matrix is zero. The other two solve λ² + σλ + D = 0, where σ is the sum of the total exit coefficients of the three species, here 6k + w, and D is the sum of the principal 2×2 minors of the rate matrix.
-/

open Real

namespace EigenvectorsAndEigenvaluesOfAThree

/-- The sum of Im(uᵢ* uᵢ₊₁) around the triangle equals the cross product of the two edge vectors that run from corner u₁ to u₂ and from u₁ to u₃. -/
theorem shoelace_sum_eq_edge_cross_product (x1 x2 x3 y1 y2 y3 : ℝ) :
    x1 * y2 - x2 * y1 + (x2 * y3 - x3 * y2) + (x3 * y1 - x1 * y3) = (x2 - x1) * (y3 - y1) - (x3 - x1) * (y2 - y1) := by
  ring

/-- For equal thermal coefficients and one light-driven step, the discriminant σ² − 4D of the quadratic for the other two eigenvalues equals w². -/
theorem discriminant_eq_sq_light_coefficient (k w : ℝ) (hk : 0 < k) (hw : 0 < w) :
    (6 * k + w) ^ 2 - 4 * (2 * (2 * k + w) * (2 * k) + (2 * k) ^ 2 - k * (k + w) - 2 * k ^ 2) = w ^ 2 := by
  ring

end EigenvectorsAndEigenvaluesOfAThree
